import Mathlib

/-!
# Algebraic steps in the Schmidt decomposition of a Gaussian two-photon spectral amplitude

Weakly pumped parametric down-conversion with linear dispersion yields photon pairs with amplitude proportional to exp(−(x+y)²/sg²)·sinc((ts·x+ti·y)/2); sinc u is approximated by exp(−g·u²). Here x and y are the signal and idler angular-frequency detunings, z is a second idler detuning, sg is the pump amplitude's 1/e half-width, and ts, ti are walk-off times: the pump's transit time minus the signal's or idler's.

In the rescaled form x²+y²+2mxy, x and y are detunings scaled to give unit square coefficients, and m is half the cross coefficient. The double Gaussian exp(−(x+y)²/(2aa²)−(x−y)²/(2bb²)) has widths aa and bb. Its Schmidt decomposition uses Mehler's kernel, proportional to exp(−((1+m²)(x²+y²)−4mxy)/(2(1−m²))). In theorems on this kernel, x and y are dimensionless, m is the kernel's parameter, and t is the expansion variable of the Hermite functions' generating function, proportional to exp(−y²/2+2yt−t²).
-/

open Real

namespace AlgebraicStepsInTheSchmidtDecomposition

/-- For positive sg and g, the negative exponent of the Gaussian two-photon amplitude, a pump term plus a phase-matching term, equals ((1+ξs²)x² + (1+ξi²)y² + 2(1+ξs·ξi)xy)/sg². Here ξs = √g·sg·ts/2 and ξi = √g·sg·ti/2 are the dimensionless walk-offs. -/
theorem gaussian_amplitude_exponent_as_quadratic_form (x y ts ti sg g : ℝ) (hsg : 0 < sg) (hg : 0 < g) :
    (x + y) ^ 2 / sg ^ 2 + g * (ts * x + ti * y) ^ 2 / 4 = ((1 + (√g * sg * ts / 2) ^ 2) * x ^ 2 + (1 + (√g * sg * ti / 2) ^ 2) * y ^ 2 + 2 * (1 + √g * sg * ts / 2 * (√g * sg * ti / 2)) * x * y) / sg ^ 2 := by
  field_simp
  rw [Real.sq_sqrt (by positivity)]
  ring

/-- For positive m ≠ 1, the exponent of Mehler's kernel plus that of the generating function at (y, t) equals −(y − mx − (1−m²)t)²/(1−m²) plus the exponent of the generating function at (x, mt). -/
theorem mehler_times_generating_exponent_completed_square (x y t m : ℝ) (hm : 0 < m) (hne : 2 * (1 - m ^ 2) ≠ 0) (hne1 : 1 - m ^ 2 ≠ 0) :
    (-((1 + m ^ 2) * (x ^ 2 + y ^ 2) - 4 * m * x * y)) / (2 * (1 - m ^ 2)) - y ^ 2 / 2 + 2 * y * t - t ^ 2 = (-(y - m * x - (1 - m ^ 2) * t) ^ 2) / (1 - m ^ 2) - x ^ 2 / 2 + 2 * m * x * t - m ^ 2 * t ^ 2 := by
  field_simp
  ring

/-- For positive m ≠ 1, the negative exponent of Mehler's kernel is the sum of (x+y)²/4 weighted by (1−m)/(1+m) and (x−y)²/4 weighted by (1+m)/(1−m). -/
theorem mehler_exponent_in_sum_and_difference (x y m : ℝ) (hm : 0 < m) (hne : 2 * (1 - m ^ 2) ≠ 0) (hne1 : 1 - m ≠ 0) :
    ((1 + m ^ 2) * (x ^ 2 + y ^ 2) - 4 * m * x * y) / (2 * (1 - m ^ 2)) = (1 - m) / (1 + m) * (x + y) ^ 2 / 4 + (1 + m) / (1 - m) * (x - y) ^ 2 / 4 := by
  grind

/-- For positive widths aa and bb and μ = (aa−bb)/(aa+bb), the expression (1+μ²)/(1−μ²) for the Schmidt number equals (aa²+bb²)/(2·aa·bb). -/
theorem schmidt_number_in_double_gaussian_widths (aa bb : ℝ) (haa : 0 < aa) (hbb : 0 < bb) (hne : 1 - ((aa - bb) / (aa + bb)) ^ 2 ≠ 0) :
    (1 + ((aa - bb) / (aa + bb)) ^ 2) / (1 - ((aa - bb) / (aa + bb)) ^ 2) = (aa ^ 2 + bb ^ 2) / (2 * aa * bb) := by
  grind

/-- For positive m, the quadratic form x² + y² + 2mxy of the rescaled detunings equals the double-Gaussian form (1+m)(x+y)²/2 + (1−m)(x−y)²/2. -/
theorem rescaled_quadratic_form_in_sum_and_difference (x y m : ℝ) (hm : 0 < m) :
    x ^ 2 + y ^ 2 + 2 * m * x * y = (1 + m) * (x + y) ^ 2 / 2 + (1 - m) * (x - y) ^ 2 / 2 := by
  ring

/-- For positive sg and g, with ξs = √g·sg·ts/2 and ξi = √g·sg·ti/2, multiplying 1 + ξs·ξi, the left side of the single-mode condition 1 + ξs·ξi = 0, by 4/sg² gives 4/sg² + g·ts·ti. -/
theorem single_mode_expression_in_walk_off_times (ts ti sg g : ℝ) (hsg : 0 < sg) (hg : 0 < g) :
    4 / sg ^ 2 * (1 + √g * sg * ts / 2 * (√g * sg * ti / 2)) = 4 / sg ^ 2 + g * ts * ti := by
  field_simp
  rw [Real.sq_sqrt (by positivity)]
  ring

/-- For one signal detuning x and two idler detunings y and z, the squared pump detunings (x+y)² and (x+z)² add up to 2(x + (y+z)/2)² plus the term (y−z)²/2, which does not contain x. -/
theorem two_pump_exponents_completed_square_in_signal_detuning (x y z : ℝ) :
    (x + y) ^ 2 + (x + z) ^ 2 = 2 * (x + (y + z) / 2) ^ 2 + (y - z) ^ 2 / 2 := by
  ring

end AlgebraicStepsInTheSchmidtDecomposition
